import Mathlib

/-!
# Regular solid and liquid solutions of two metals with a common melting point

Two metals with the same melting point Tf and the same molar entropy of fusion Sf form one solid and one liquid solution. Both solutions are symmetric regular solutions: with x the mole fraction of one metal, the molar enthalpy of mixing is Os·x(1 − x) in the solid and Ol·x(1 − x) in the liquid, and the entropy of mixing is ideal. Os, Ol and Sf do not depend on temperature. The composition variable is m = 1 − 2x, t is the temperature and Rg is the gas constant.

Two temperatures appear as expressions. At T₀ = Tf + (Ol − Os)/(4·Sf) the molar Gibbs energies of liquid and solid are equal at m = 0. T_c = Os/(2·Rg) is the top of the miscibility gap in the solid.
-/

open Real

namespace RegularSolidAndLiquidSolutionsOf

/-- The molar Gibbs energy of the liquid minus that of the solid, at the same composition and temperature, equals Sf·(T₀ − t) plus (Os − Ol)·m²/4. -/
theorem liquid_sub_solid_gibbs_energy_eq_crossing_temperature_form (m t Os Ol Sf Tf : ℝ) (hm : 0 < m) (ht : 0 < t) (hOs : 0 < Os) (hOl : 0 < Ol)
    (hSf : 0 < Sf) (hTf : 0 < Tf) :
    Sf * (Tf - t) + (Ol - Os) * (1 - m ^ 2) / 4 = Sf * (Tf + (Ol - Os) / (4 * Sf) - t) + (Os - Ol) * m ^ 2 / 4 := by
  field_simp
  ring

/-- For given Ol, the value of the solid interaction parameter at which T₀ and T_c would coincide is (Ol + 4·Sf·Tf)/(1 + 2·Sf/Rg). This value minus the actual Os equals T₀ − T_c multiplied by 4·Sf/(1 + 2·Sf/Rg). -/
theorem boundary_solid_parameter_sub_actual_eq_scaled_temperature_difference (Os Ol Sf Tf Rg : ℝ) (hOs : 0 < Os) (hOl : 0 < Ol) (hSf : 0 < Sf) (hTf : 0 < Tf)
    (hRg : 0 < Rg) :
    (Ol + 4 * Sf * Tf) / (1 + 2 * Sf / Rg) - Os = 4 * Sf * (Tf + (Ol - Os) / (4 * Sf) - Os / (2 * Rg)) / (1 + 2 * Sf / Rg) := by
  field_simp
  ring

end RegularSolidAndLiquidSolutionsOf
